import Mathlib

/-!
# Ohnishi number in ion-driven polymer etching

Ions etch a polymer film made of carbon, hydrogen and oxygen. Each oxygen atom leaves as CO with one carbon atom of the film, and hydrogen leaves as well, both at no ion cost. Ions must remove the remaining carbon, with a fixed mean yield per ion. The Ohnishi number is the number of atoms in a repeat unit divided by the number of carbon atoms that ions must remove from it. At equal ion flux, yield and mean volume per atom, the thickness rate is proportional to it.

A repeat unit has cn carbon, hn hydrogen and on oxygen atoms. For the loss of a hydrocarbon side group, Nt is the number of atoms in the intact unit and mt its number of carbon atoms minus its number of oxygen atoms. The group has nt atoms, kt of them carbon, and q is the fraction of units that have lost it.
-/

open Real

namespace OhnishiNumberInIonDrivenPolymer

/-- The Ohnishi number of a repeat unit equals one plus the ratio of its hydrogen count plus twice its oxygen count to its carbon count minus its oxygen count. -/
theorem ohnishi_number_eq_one_add_hydrogen_oxygen_term (cn on hn : ℝ) (hcn : 0 < cn) (hon : 0 < on) (hhn : 0 < hn) (hne : cn - on ≠ 0) :
    (cn + hn + on) / (cn - on) = 1 + (hn + 2 * on) / (cn - on) := by
  field_simp
  ring

/-- The derivative of the film's Ohnishi number (Nt − nt·q)/(mt − kt·q) with respect to the fraction q of units that have lost the side group is (kt·Nt − nt·mt)/(mt − kt·q)². -/
theorem deriv_ohnishi_number_wrt_lost_group_fraction (q Nt nt mt kt : ℝ) (hq : 0 < q) (hNt : 0 < Nt) (hnt : 0 < nt) (hmt : 0 < mt)
    (hkt : 0 < kt) (hne : mt - kt * q ≠ 0) (hne1 : (mt - kt * q) ^ 2 ≠ 0) :
    deriv (fun q ↦ (Nt - nt * q) / (mt - kt * q)) q = (kt * Nt - nt * mt) / (mt - kt * q) ^ 2 := by
  have hder : HasDerivAt (fun q ↦ (Nt - nt * q) / (mt - kt * q)) _ q :=
    (((hasDerivAt_id' _).const_mul nt).const_sub Nt).fun_div (((hasDerivAt_id' _).const_mul kt).const_sub mt) hne
  rw [hder.deriv]
  ring

end OhnishiNumberInIonDrivenPolymer
